import Mathlib

/-!
# Gel threshold of a cluster film when one exposure event opens several sites

In a model film of Hf6 methacrylate clusters, the number of exposure events per cluster is Poisson distributed with mean mu. Each event opens m fresh sites, without saturation. Each open site is independently bridged with probability p to a randomly chosen open site. The film is infinite and bridges form no loops.

With K open sites on a cluster, a bridge leads on average to R = p⟨K(K−1)⟩/⟨K⟩ = p(m(1 + mu) − 1) onward bridges, and a gel forms when R > 1. The gel threshold, in events per cluster, is the value of mu solving R = 1, or zero if that value is negative. If the openings are instead scattered independently over the clusters with the same mean m·mu, then R = p·m·mu and the threshold is 1/(pm). The theorems are algebraic identities for positive real m, p and mu.
-/

open Real

namespace GelThresholdOfAClusterFilm

/-- For grouped openings, the mean number of onward bridges p(m(1 + mu) − 1) equals the starting value p(m − 1) plus the slope pm times the mean number of events mu. -/
theorem onward_bridges_eq_starting_value_add_slope_mul_mu (m p mu : ℝ) (hm : 0 < m) (hp : 0 < p) (hmu : 0 < mu) :
    p * (m * (1 + mu) - 1) = p * (m - 1) + p * m * mu := by
  ring

/-- One minus the starting value p(m − 1), divided by the slope pm, equals (1 + 1/p)/m − 1, the expression that gives the gel threshold for grouped openings when it is not negative. -/
theorem remainder_over_slope_eq_grouped_threshold_expression (m p : ℝ) (hm : 0 < m) (hp : 0 < p) :
    (1 - p * (m - 1)) / (p * m) = (1 + 1 / p) / m - 1 := by
  field_simp
  ring

/-- The threshold 1/(pm) for scattered openings minus the expression (1 + 1/p)/m − 1, which is the threshold for grouped openings when it is not negative, equals 1 − 1/m. -/
theorem scattered_threshold_sub_grouped_threshold_expression (m p : ℝ) (hm : 0 < m) (hp : 0 < p) :
    1 / (p * m) - ((1 + 1 / p) / m - 1) = 1 - 1 / m := by
  ring

end GelThresholdOfAClusterFilm
